import Mathlib

/-!
# Effective work function of a metal gate with interface states

A charge-free dielectric gap of thickness dd and absolute permittivity ei separates a metal from a plane of interface states on an oxide. The states have uniform density Ds per area and energy, share the metal's Fermi level, and are neutral when filled exactly up to their neutrality level. ch is the elementary charge, and pM is the work function of the metal. On the oxide side of the gap, the electrons' electrostatic reference level lies pC above the neutrality level and the effective work function above the Fermi level. so is the electric displacement just inside the oxide, counted from metal to oxide. With ls = ch²·Ds·dd/ei and the slope Ss = 1/(1 + ls), the effective work function at zero displacement is Ps = pC + Ss·(pM − pC).
-/

open Real

namespace EffectiveWorkFunctionOfAMetal

/-- The shift of the effective work function due to the oxide displacement, Ss·ch·dd·so/ei, equals (1 − Ss)·so/(ch·Ds). -/
theorem displacement_shift_in_terms_of_state_density (ch dd ei Ds so ls Ss : ℝ) (hch : 0 < ch) (hdd : 0 < dd) (hei : 0 < ei) (hDs : 0 < Ds)
    (hso : 0 < so) (els : ls = ch ^ 2 * Ds * dd / ei) (eSs : Ss = 1 / (1 + ls)) :
    Ss * ch * dd * so / ei = (1 - Ss) * so / (ch * Ds) := by
  subst eSs els
  field_simp
  ring

/-- The slope Ss equals the gap capacitance per area, ei/dd, divided by the sum of this capacitance and the capacitance ch²·Ds of the interface states. -/
theorem slope_eq_capacitance_ratio (ch dd ei Ds ls Ss : ℝ) (hch : 0 < ch) (hdd : 0 < dd) (hei : 0 < ei) (hDs : 0 < Ds)
    (els : ls = ch ^ 2 * Ds * dd / ei) (eSs : Ss = 1 / (1 + ls)) :
    ei / dd / (ei / dd + ch ^ 2 * Ds) = Ss := by
  subst eSs els
  field_simp

/-- The charge per area in the interface states at zero oxide displacement, ch·Ds·Ss·(pM − pC), equals (1 − Ss)·ei/(ch·dd)·(pM − pC). -/
theorem interface_charge_in_terms_of_gap_capacitance (ch dd ei Ds pM pC ls Ss : ℝ) (hch : 0 < ch) (hdd : 0 < dd) (hei : 0 < ei) (hDs : 0 < Ds)
    (hpM : 0 < pM) (hpC : 0 < pC) (els : ls = ch ^ 2 * Ds * dd / ei)
    (eSs : Ss = 1 / (1 + ls)) :
    ch * Ds * Ss * (pM - pC) = (1 - Ss) * ei / (ch * dd) * (pM - pC) := by
  subst eSs els
  field_simp
  ring

/-- The ratio of the approximate slope 1/ls to the slope Ss is 1 + 1/ls. -/
theorem strong_pinning_approximation_ratio (ch dd ei Ds ls Ss : ℝ) (hch : 0 < ch) (hdd : 0 < dd) (hei : 0 < ei) (hDs : 0 < Ds)
    (els : ls = ch ^ 2 * Ds * dd / ei) (eSs : Ss = 1 / (1 + ls)) :
    1 / ls / Ss = 1 + 1 / ls := by
  subst eSs els
  field_simp
  ring

/-- The density of interface states is recovered from the slope as ei/(ch²·dd)·(1/Ss − 1). -/
theorem state_density_from_slope (ch dd ei Ds ls Ss : ℝ) (hch : 0 < ch) (hdd : 0 < dd) (hei : 0 < ei) (hDs : 0 < Ds)
    (els : ls = ch ^ 2 * Ds * dd / ei) (eSs : Ss = 1 / (1 + ls)) :
    ei / (ch ^ 2 * dd) * (1 / Ss - 1) = Ds := by
  subst eSs els
  field_simp
  ring

/-- If Ss differs from 1, the neutrality level's distance pC below the reference level is (Ps − Ss·pM)/(1 − Ss), where Ps is the effective work function at zero oxide displacement. -/
theorem neutrality_level_from_effective_work_function (ch dd ei Ds pM pC ls Ss Ps : ℝ) (hch : 0 < ch) (hdd : 0 < dd) (hei : 0 < ei)
    (hDs : 0 < Ds) (hpM : 0 < pM) (hpC : 0 < pC) (hne : 1 - Ss ≠ 0)
    (els : ls = ch ^ 2 * Ds * dd / ei) (eSs : Ss = 1 / (1 + ls))
    (ePs : Ps = pC + Ss * (pM - pC)) :
    (Ps - Ss * pM) / (1 - Ss) = pC := by
  subst ePs eSs els
  field_simp
  ring

/-- The derivative of the effective work function at zero oxide displacement with respect to the metal work function pM is Ss. -/
theorem deriv_effective_work_function_metal_work_function (ch dd ei Ds pM pC ls Ss : ℝ) (hch : 0 < ch) (hdd : 0 < dd) (hei : 0 < ei) (hDs : 0 < Ds)
    (hpM : 0 < pM) (hpC : 0 < pC) (els : ls = ch ^ 2 * Ds * dd / ei)
    (eSs : Ss = 1 / (1 + ls)) :
    deriv (fun pM ↦ pC + 1 / (1 + ch ^ 2 * Ds * dd / ei) * (pM - pC)) pM = Ss := by
  subst eSs els
  have hder : HasDerivAt (fun pM ↦ pC + 1 / (1 + ch ^ 2 * Ds * dd / ei) * (pM - pC)) _ pM :=
    (((hasDerivAt_id' _).sub_const pC).const_mul (1 / (1 + ch ^ 2 * Ds * dd / ei))).const_add pC
  rw [hder.deriv]
  ring

/-- The derivative of the effective work function at zero oxide displacement with respect to pC, the distance from the neutrality level up to the reference level, is 1 − Ss. -/
theorem deriv_effective_work_function_neutrality_level (ch dd ei Ds pM pC ls Ss : ℝ) (hch : 0 < ch) (hdd : 0 < dd) (hei : 0 < ei) (hDs : 0 < Ds)
    (hpM : 0 < pM) (hpC : 0 < pC) (els : ls = ch ^ 2 * Ds * dd / ei)
    (eSs : Ss = 1 / (1 + ls)) :
    deriv (fun pC ↦ pC + 1 / (1 + ch ^ 2 * Ds * dd / ei) * (pM - pC)) pC = 1 - Ss := by
  subst eSs els
  have hder : HasDerivAt (fun pC ↦ pC + 1 / (1 + ch ^ 2 * Ds * dd / ei) * (pM - pC)) _ pC :=
    (hasDerivAt_id' _).fun_add (((hasDerivAt_id' _).const_sub pM).const_mul (1 / (1 + ch ^ 2 * Ds * dd / ei)))
  rw [hder.deriv]
  ring

/-- The density Ds times the derivative of the effective work function at zero oxide displacement with respect to Ds equals −Ss·(1 − Ss)·(pM − pC). -/
theorem state_density_mul_deriv_effective_work_function (ch dd ei Ds pM pC ls Ss : ℝ) (hch : 0 < ch) (hdd : 0 < dd) (hei : 0 < ei) (hDs : 0 < Ds)
    (hpM : 0 < pM) (hpC : 0 < pC) (els : ls = ch ^ 2 * Ds * dd / ei)
    (eSs : Ss = 1 / (1 + ls)) :
    Ds * deriv (fun Ds ↦ pC + 1 / (1 + ch ^ 2 * Ds * dd / ei) * (pM - pC)) Ds = (-Ss) * (1 - Ss) * (pM - pC) := by
  subst eSs els
  have hder : HasDerivAt (fun Ds ↦ pC + 1 / (1 + ch ^ 2 * Ds * dd / ei) * (pM - pC)) _ Ds :=
    (((hasDerivAt_const _ 1).fun_div (((((hasDerivAt_id' _).const_mul (ch ^ 2)).mul_const dd).div_const ei).const_add 1) (by positivity)).mul_const (pM - pC)).const_add pC
  rw [hder.deriv]
  field_simp
  ring

end EffectiveWorkFunctionOfAMetal
